import Mathlib

/-!
# Capillarity and the tip shape of an electromigration slit

A slit in a metal film moves steadily under a uniform electron-wind force and capillarity, with uniform surface energy and edge mobility.

For the capillary term, a circular void of radius r cuts through the film. g is the surface energy per area and om the atomic volume. Per unit film thickness, the wall energy is 2πrg and the void volume πr².

For the slit, ψ is the angle between the edge and the wind force, zero on the flat flank. The curvature times the half-width, k(ψ), obeys (k²/2)'' = b³ sin ψ (1/k − 1), with primes for d/dψ and b > 0 the slope of k at ψ = 0. Near the flank, k = bψ(1 + mψ + c2ψ² + c3ψ³ + …), and the reciprocal of the bracket is 1 + h1ψ + h2ψ² + h3ψ³ + ….
-/

open Real

namespace CapillarityAndTheTipShapeOf

/-- For a circular void, the derivative of the wall energy with respect to void volume, multiplied by −om, equals −om·g/r. -/
theorem wall_energy_change_per_added_atom (r g om : ℝ) (hr : 0 < r) (hg : 0 < g) (hom : 0 < om)
    (hne : deriv (fun r ↦ π * r ^ 2) r ≠ 0) :
    (-om) * deriv (fun r ↦ 2 * π * r * g) r / deriv (fun r ↦ π * r ^ 2) r = (-om) * g / r := by
  have hder1 : HasDerivAt (fun r ↦ 2 * π * r * g) _ r :=
    ((hasDerivAt_id' _).const_mul (2 * π)).mul_const g
  have hder2 : HasDerivAt (fun r ↦ π * r ^ 2) _ r :=
    ((hasDerivAt_id' _).fun_pow 2).const_mul π
  rw [hder1.deriv, hder2.deriv]
  field_simp
  ring

/-- With m = −b/7 and h1 = −m, the terms of first order in ψ in the slit equation balance. -/
theorem slit_equation_balances_at_first_order (b m h1 : ℝ) (hb : 0 < b) (em : m = (-b) / 7) (eh1 : h1 = -m) :
    3 * (2 * m) = h1 - b := by
  subst eh1 em
  ring

/-- The stated values of m, c2 and h2 satisfy h2 = m² − c2, the relation between the series and its reciprocal at second order in ψ. -/
theorem reciprocal_series_coefficient_at_second_order (b m c2 h2 : ℝ) (hb : 0 < b) (em : m = (-b) / 7) (ec2 : c2 = (-(5 * m ^ 2 + 1 / 6)) / 13)
    (eh2 : h2 = (18 * m ^ 2 + 1 / 6) / 13) :
    h2 = m ^ 2 - c2 := by
  subst eh2 ec2 em
  ring

/-- With the stated values of m, c2 and h2, the terms of second order in ψ in the slit equation balance. -/
theorem slit_equation_balances_at_second_order (b m c2 h2 : ℝ) (hb : 0 < b) (em : m = (-b) / 7) (ec2 : c2 = (-(5 * m ^ 2 + 1 / 6)) / 13)
    (eh2 : h2 = (18 * m ^ 2 + 1 / 6) / 13) :
    6 * (2 * c2 + m ^ 2) = h2 - 1 / 6 := by
  subst eh2 ec2 em
  ring

/-- The stated coefficients satisfy h3 = −(m·h2 + c2·h1 + c3), the relation between the series and its reciprocal at third order in ψ. -/
theorem reciprocal_series_coefficient_at_third_order (b m c2 c3 h1 h2 h3 : ℝ) (hb : 0 < b) (em : m = (-b) / 7)
    (ec2 : c2 = (-(5 * m ^ 2 + 1 / 6)) / 13) (ec3 : c3 = (77 * m ^ 3 - 10 * m) / 273)
    (eh1 : h1 = -m) (eh2 : h2 = (18 * m ^ 2 + 1 / 6) / 13)
    (eh3 : h3 = (3 * m - 560 * m ^ 3) / 273) :
    h3 = -(m * h2 + c2 * h1 + c3) := by
  subst eh3 eh2 eh1 ec3 ec2 em
  ring

/-- With the stated values of m, c2, c3, h1 and h3, the terms of third order in ψ in the slit equation balance. -/
theorem slit_equation_balances_at_third_order (b m c2 c3 h1 h3 : ℝ) (hb : 0 < b) (em : m = (-b) / 7)
    (ec2 : c2 = (-(5 * m ^ 2 + 1 / 6)) / 13) (ec3 : c3 = (77 * m ^ 3 - 10 * m) / 273)
    (eh1 : h1 = -m) (eh3 : h3 = (3 * m - 560 * m ^ 3) / 273) :
    10 * (2 * c3 + 2 * m * c2) = h3 - h1 / 6 + b / 6 := by
  subst eh3 eh1 ec3 ec2 em
  ring

end CapillarityAndTheTipShapeOf
